import Mathlib

/-!
# Antibonding level of a metal with three oxygens and the gap state at an undercoordinated site

A metal s orbital of energy es couples to one p orbital of energy ep on each of three oxygen neighbours. The basis is orthonormal, all three couplings equal V, and the oxygens do not couple to each other. The antibonding level is top3, and r3 is half the distance between it and the bonding level. The metal weight is the share of the normalised antibonding state on the s orbital.

In a solid, the antibonding orbitals of the metal sites form a conduction band. The local density of states is a semi-ellipse of half-width W, centred at the host site energy. Loss of oxygen lowers the energy of one site by g > 0, with the hopping amplitudes unchanged. If W < 2g, a state splits off below the band, at a distance g + W²/(4g) below the host site energy.
-/

open Real

namespace AntibondingLevelOfAMetalWith

/-- The metal weight of the antibonding state, (top3 − ep)² / ((top3 − ep)² + 3V²), equals 1/2 + (es − ep)/(4 r3). -/
theorem metal_weight_of_antibonding_state (es ep V r3 top3 : ℝ) (hes : 0 < es) (hep : 0 < ep) (hV : 0 < V)
    (hne : (top3 - ep) ^ 2 + 3 * V ^ 2 ≠ 0) (hne1 : 4 * r3 ≠ 0)
    (er3 : r3 = √((es - ep) ^ 2 / 4 + 3 * V ^ 2)) (etop3 : top3 = (es + ep) / 2 + r3) :
    (top3 - ep) ^ 2 / ((top3 - ep) ^ 2 + 3 * V ^ 2) = 1 / 2 + (es - ep) / (4 * r3) := by
  subst etop3 er3
  grind

/-- The derivative of the antibonding level with respect to the metal s energy es, at fixed ep and V, is 1/2 + (es − ep)/(4 r3). -/
theorem deriv_antibonding_level_wrt_metal_s_energy (es ep V r3 : ℝ) (hes : 0 < es) (hep : 0 < ep) (hV : 0 < V) (hne : 4 * r3 ≠ 0)
    (er3 : r3 = √((es - ep) ^ 2 / 4 + 3 * V ^ 2)) :
    deriv (fun es ↦ (es + ep) / 2 + √((es - ep) ^ 2 / 4 + 3 * V ^ 2)) es = 1 / 2 + (es - ep) / (4 * r3) := by
  subst er3
  have hder : HasDerivAt (fun es ↦ (es + ep) / 2 + √((es - ep) ^ 2 / 4 + 3 * V ^ 2)) _ es :=
    (((hasDerivAt_id' _).add_const ep).div_const 2).fun_add ((((((hasDerivAt_id' _).sub_const ep).fun_pow 2).div_const 4).add_const (3 * V ^ 2)).sqrt (by positivity))
  rw [hder.deriv]
  ring

/-- The expression for the depth of the split-off state below the band edge, g + W²/(4g) − W, equals (2g − W)²/(4g). -/
theorem split_off_state_depth_below_band_edge (W g : ℝ) (hW : 0 < W) (hg : 0 < g) :
    g + W ^ 2 / (4 * g) - W = (2 * g - W) ^ 2 / (4 * g) := by
  field_simp
  ring

end AntibondingLevelOfAMetalWith
